import Mathlib

/-!
# Supply and consumption in self-inhibited oxide deposition from TEOS

Oxide is deposited isothermally from TEOS (tetraethyl orthosilicate). A dual-site mechanism is assumed, with rate per area r = k·Cs/(1 + K·Cs)², where Cs is the TEOS concentration at the surface, k the rate constant and K the adsorption constant. TEOS is supplied from the bulk concentration Cb with flux h·(Cb − Cs), where h is the film mass-transfer coefficient.

In the theorems, u = K·Cs is the dimensionless surface concentration, U = K·Cb the dimensionless bulk concentration, and x = k/h. All three are positive. In units of h/K, the supply is U − u and the consumption is x·u/(1 + u)². The steady-state condition, supply equals consumption, reads F(u) = x, with F(u) = (U − u)(1 + u)²/u. The derivative is taken with respect to u at fixed U.
-/

open Real

namespace SupplyAndConsumptionInSelfInhibited

/-- For positive u and U, the steady-state curve F(u) = (U − u)(1 + u)²/u has slope F′(u) = −(1 + u)(2u² − Uu + U)/u². -/
theorem steady_state_curve_slope (u U : ℝ) (hu : 0 < u) (hU : 0 < U) :
    deriv (fun u ↦ (U - u) * (1 + u) ^ 2 / u) u = (-(1 + u)) * (2 * u ^ 2 - U * u + U) / u ^ 2 := by
  have hder : HasDerivAt (fun u ↦ (U - u) * (1 + u) ^ 2 / u) _ u :=
    (((hasDerivAt_id' _).const_sub U).fun_mul (((hasDerivAt_id' _).const_add 1).fun_pow 2)).fun_div (hasDerivAt_id' _) (by positivity)
  rw [hder.deriv]
  ring

/-- For positive u, U and x, TEOS supply minus consumption, in units of h/K, equals u/(1 + u)² times the difference F(u) − x. -/
theorem supply_minus_consumption_factorization (u U x : ℝ) (hu : 0 < u) (hU : 0 < U) (hx : 0 < x) :
    U - u - x * u / (1 + u) ^ 2 = u / (1 + u) ^ 2 * ((U - u) * (1 + u) ^ 2 / u - x) := by
  field_simp

end SupplyAndConsumptionInSelfInhibited
